import Mathlib

/-!
# BET isotherm: bare sites at the monolayer point and the linear plot

An ideal-gas vapour is in equilibrium with a surface of equal, independent sites. Each site carries a stack of any number of molecules, and molecules above the first layer have the free energy of the bulk liquid at saturation. The symbol x is the vapour pressure divided by the saturation pressure, with 0 < x < 1. The first molecule of a stack multiplies the partition function of its site by one factor, and each further molecule by another; c > 0 is the first factor divided by the second. In this model the fraction of bare sites is (1 − x)/(1 − x + c x). The mean number of molecules per site is c x/((1 − x)(1 − x + c x)), the BET isotherm. It equals one at x = 1/(1 + √c), the monolayer point.
-/

open Real

namespace BetIsothermBareSitesAtThe

/-- At the relative pressure 1/(1 + √c), the BET expression for the fraction of bare sites equals 1/(1 + √c), the relative pressure itself. -/
theorem bare_fraction_eq_relative_pressure_at_monolayer_point (c : ℝ) (hc : 0 < c) (hne : 1 - 1 / (1 + √c) + c * (1 / (1 + √c)) ≠ 0) :
    (1 - 1 / (1 + √c)) / (1 - 1 / (1 + √c) + c * (1 / (1 + √c))) = 1 / (1 + √c) := by
  grind

/-- Dividing x/(1 − x) by the BET mean number of molecules per site gives a linear function of x with intercept 1/c and slope (c − 1)/c. -/
theorem bet_linear_form (x c : ℝ) (hx : 0 < x) (hc : 0 < c) (hne : c * x / ((1 - x) * (1 - x + c * x)) ≠ 0)
    (hne1 : 1 - x ≠ 0) (hne2 : (1 - x) * (1 - x + c * x) ≠ 0) :
    x / (1 - x) / (c * x / ((1 - x) * (1 - x + c * x))) = 1 / c + (c - 1) * x / c := by
  field_simp
  ring

end BetIsothermBareSitesAtThe
